import Mathlib

/-!
# Overetch from film thickness and etch rate spreads

A silicon film on oxide is etched by a plasma that stops at one moment for the whole wafer. The nominal film thickness is th and the nominal silicon etch rate is rr. The local thickness lies between th·(1 − al) and th·(1 + al), and the local silicon rate between rr·(1 − ep) and rr·(1 + ep), so al and ep are the fractional spreads of thickness and rate, both less than 1. Rates are constant in time, and material is removed straight down. The etch stops when silicon of the greatest thickness, etched at the lowest rate, has just cleared. The thin, fast point has the smallest thickness and the highest rate; its oxide is exposed from the moment its own silicon clears.
-/

open Real

namespace OveretchFromFilmThicknessAndEtch

/-- At the thin, fast point, the silicon depth the plasma could have removed by the stopping time, minus the silicon thickness present there, is 2(al + ep)/(1 − ep) in units of the nominal film thickness. -/
theorem excess_silicon_removal_at_thin_fast_point (al ep : ℝ) (hal : 0 < al) (hep : 0 < ep) (hne : 1 - ep ≠ 0) :
    (1 + al) * (1 + ep) / (1 - ep) - (1 - al) = 2 * (al + ep) / (1 - ep) := by
  field_simp
  ring

/-- The time between the clearing of the thin, fast point and the end of the etch is the nominal clearing time th/rr multiplied by 2(al + ep)/(1 − ep²). -/
theorem oxide_exposure_time_at_thin_fast_point (al ep th rr : ℝ) (hal : 0 < al) (hep : 0 < ep) (hth : 0 < th) (hrr : 0 < rr)
    (hne : rr * (1 - ep) ≠ 0) (hne1 : 1 - ep ^ 2 ≠ 0) :
    th * (1 + al) / (rr * (1 - ep)) - th * (1 - al) / (rr * (1 + ep)) = th / rr * 2 * (al + ep) / (1 - ep ^ 2) := by
  grind

end OveretchFromFilmThicknessAndEtch
